import Mathlib

/-!
# Hartree–Fock energies of the two-site Hubbard model: algebraic steps

Two electrons occupy two sites, each with one orthonormal orbital of energy zero. Here t > 0 is the hopping amplitude (matrix element −t) and U > 0 is the on-site repulsion. The symbol y, taken positive, is the magnitude of a normalised Slater determinant's overlap with the even ionic singlet (|11⟩+|22⟩)/√2, where |jj⟩ has both electrons on site j.

These facts about the model are assumed, not proved here. Any determinant's energy is at least Uy² − 2√2·t·y. A fixed determinant's energy is linear in U, at least −2t at U=0 and at least −t at U=2t. The restricted Hartree–Fock (RHF) energy is U/2 − 2t. For U > 2t, the unrestricted Hartree–Fock (UHF) energy is −2t²/U.
-/

open Real

namespace HartreeFockEnergiesOfTheTwo

/-- The expression Uy² − 2√2·t·y, which bounds a determinant's energy from below, equals U(y − √2·t/U)² − 2t²/U. -/
theorem determinant_energy_bound_completed_square (t U y : ℝ) (ht : 0 < t) (hU : 0 < U) (hy : 0 < y) :
    U * y ^ 2 - 2 * √2 * t * y = U * (y - √2 * t / U) ^ 2 - 2 * t ^ 2 / U := by
  grind

/-- The straight line in U through the energy −2t at U = 0 and the energy −t at U = 2t equals the RHF energy U/2 − 2t. -/
theorem interpolated_energy_bound_eq_rhf_energy (t U : ℝ) (ht : 0 < t) (hU : 0 < U) :
    (1 - U / (2 * t)) * ((-2) * t) + U / (2 * t) * (-t) = U / 2 - 2 * t := by
  field_simp
  ring

/-- The RHF energy U/2 − 2t minus the expression −2t²/U, which is the UHF energy when U > 2t, equals (U − 2t)²/(2U). -/
theorem rhf_minus_uhf_expression_eq_square_over_two_u (t U : ℝ) (ht : 0 < t) (hU : 0 < U) :
    U / 2 - 2 * t + 2 * t ^ 2 / U = (U - 2 * t) ^ 2 / (2 * U) := by
  field_simp
  ring

end HartreeFockEnergiesOfTheTwo
